import Mathlib

/-!
# Acid-catalysed deprotection at constant acid density

During a post-exposure bake, an acid of constant, uniform number density H removes protecting groups from a polymer and is returned after each event. Deprotection is first order in the acid and in the remaining protected sites, with rate constant k; no other process creates or removes sites. The symbol t is the bake time, and M is the initial density of protected sites, at t = 0. For constant k, the density of protected sites is M·exp(−kHt) and that of deprotected sites is M·(1 − exp(−kHt)). For a temperature ramp, the rate constant is taken to rise linearly in time as k + a·t, where k is its initial value and a its time derivative; its integral from 0 to t is k·t + a·t²/2. All of k, H, M, t and a are positive.
-/

open Real

namespace AcidCatalysedDeprotectionAtConstantAcid

/-- At constant rate constant k, the time derivative of the protected-site density M·exp(−kHt) equals −kH times that density. -/
theorem protected_site_density_satisfies_rate_law (k H M t : ℝ) (hk : 0 < k) (hH : 0 < H) (hM : 0 < M) (ht : 0 < t) :
    deriv (fun t ↦ M * exp ((-k) * H * t)) t = (-k) * H * M * exp ((-k) * H * t) := by
  have hder : HasDerivAt (fun t ↦ M * exp ((-k) * H * t)) _ t :=
    ((hasDerivAt_id' _).const_mul ((-k) * H)).exp.const_mul M
  rw [hder.deriv]
  ring

/-- At fixed bake time, the derivative of the deprotected-site density M·(1 − exp(−kHt)) with respect to the acid density H equals kMt·exp(−kHt). -/
theorem marginal_deprotection_gain_per_added_acid (k H M t : ℝ) (hk : 0 < k) (hH : 0 < H) (hM : 0 < M) (ht : 0 < t) :
    deriv (fun H ↦ M * (1 - exp ((-k) * H * t))) H = k * M * t * exp ((-k) * H * t) := by
  have hder : HasDerivAt (fun H ↦ M * (1 - exp ((-k) * H * t))) _ H :=
    ((((hasDerivAt_id' _).const_mul (-k)).mul_const t).exp.const_sub 1).const_mul M
  rw [hder.deriv]
  ring

/-- With the linearly rising rate constant k + a·t, the time derivative of the protected-site density M·exp(−H·(k·t + a·t²/2)) equals −(k + a·t)·H times that density. -/
theorem protected_site_density_satisfies_rate_law_for_linear_ramp (k H M t a : ℝ) (hk : 0 < k) (hH : 0 < H) (hM : 0 < M) (ht : 0 < t) (ha : 0 < a) :
    deriv (fun t ↦ M * exp ((-H) * (k * t + a * t ^ 2 / 2))) t = (-(k + a * t)) * H * M * exp ((-H) * (k * t + a * t ^ 2 / 2)) := by
  have hder : HasDerivAt (fun t ↦ M * exp ((-H) * (k * t + a * t ^ 2 / 2))) _ t :=
    ((((hasDerivAt_id' _).const_mul k).fun_add ((((hasDerivAt_id' _).fun_pow 2).const_mul a).div_const 2)).const_mul (-H)).exp.const_mul M
  rw [hder.deriv]
  ring

end AcidCatalysedDeprotectionAtConstantAcid
